import Mathlib

/-!
# Formation energies of ordered fcc and bcc alloys from pair correlations

Two metals fill every site of a rigid fcc or bcc lattice, with σ = +1 on a site for one metal and σ = −1 for the other. Each nearest-neighbour pair contributes a·σσ′ to the energy and each second-neighbour pair b·σσ′; other pairs contribute nothing. The averages of σσ′ over all nearest-neighbour and all second-neighbour pairs are x and y.

The formation energy per site, measured from the pure elements on the same lattice, is 6a(x − 1) + 3b(y − 1) on fcc and 4a(x − 1) + 3b(y − 1) on bcc. The theorems rewrite it around its values for particular ordered structures.
-/

open Real

namespace FormationEnergiesOfOrderedFccAnd

/-- The fcc formation energy per site equals the L1₀ value −8a plus a multiple of x + 1/3 and a multiple of 1 − y. -/
theorem fcc_energy_relative_to_l1_0 (x y a b : ℝ) :
    6 * a * (x + 1 / 3) - 3 * b * (1 - y) - 8 * a = 6 * a * (x - 1) + 3 * b * (y - 1) := by
  ring

/-- The fcc formation energy per site equals −8a − 2b, its value at x = −1/3 and y = 1/3, plus a multiple of 4x + y + 1 and a multiple of x + 1/3. -/
theorem fcc_energy_relative_to_x_neg_third_y_third (x y a b : ℝ) :
    3 * b * (4 * x + y + 1) + 6 * (a - 2 * b) * (x + 1 / 3) - 8 * a - 2 * b = 6 * a * (x - 1) + 3 * b * (y - 1) := by
  ring

/-- The fcc formation energy per site equals the L1₁ value −6a − 6b plus a multiple of 4x + y + 1 and a multiple of y + 1. -/
theorem fcc_energy_relative_to_l1_1 (x y a b : ℝ) :
    3 * a * (4 * x + y + 1) / 2 + 3 * (2 * b - a) * (y + 1) / 2 - 6 * a - 6 * b = 6 * a * (x - 1) + 3 * b * (y - 1) := by
  ring

/-- The fcc formation energy per site equals the D0₂₂ value −6a − b plus a multiple of 4x + y − 2/3 and a multiple of x. -/
theorem fcc_energy_relative_to_d0_22 (x y a b : ℝ) :
    3 * b * (4 * x + y - 2 / 3) + 6 * (a - 2 * b) * x - 6 * a - b = 6 * a * (x - 1) + 3 * b * (y - 1) := by
  ring

/-- The bcc formation energy per site equals the B2 value −8a plus a multiple of 2x + y + 1 and a multiple of x + 1. -/
theorem bcc_energy_relative_to_b2 (x y a b : ℝ) :
    3 * b * (2 * x + y + 1) + (4 * a - 6 * b) * (x + 1) - 8 * a = 4 * a * (x - 1) + 3 * b * (y - 1) := by
  ring

/-- The bcc formation energy per site equals the B32 value −4a − 6b plus a multiple of 2x + y + 1 and a multiple of y + 1. -/
theorem bcc_energy_relative_to_b32 (x y a b : ℝ) :
    2 * a * (2 * x + y + 1) + (3 * b - 2 * a) * (y + 1) - 4 * a - 6 * b = 4 * a * (x - 1) + 3 * b * (y - 1) := by
  ring

end FormationEnergiesOfOrderedFccAnd
